import Mathlib

/-!
# Activation energy of low-pressure dissociation for one and two oscillators

A molecule A dissociates in collisions with a partner M, at the rate k₀[A][M]. It is modelled as one or two classical harmonic oscillators and dissociates when their total energy exceeds a threshold. The pressure is so low that every such molecule dissociates before its next collision. Each collision redraws the energy from the thermal distribution, and the collision rate constant is proportional to √T.

Here tt is the thermal energy kT (k is Boltzmann's constant), and ep is the threshold, the bond energy measured from the potential minimum. The thermal probability of an energy above ep is taken as exp(−ep/tt) for one oscillator and (1 + ep/tt)·exp(−ep/tt) for two. The activation energy is kT² times the derivative of the logarithm of the rate coefficient with respect to T, which equals tt² times its derivative with respect to tt. Constant factors of the rate coefficients are omitted.
-/

open Real

namespace ActivationEnergyOfLowPressureDissociation

/-- For one oscillator, the activation energy of the second-order rate constant k₀ is the bond energy plus half the thermal energy kT. -/
theorem activation_energy_one_oscillator (tt ep : ℝ) (htt : 0 < tt) (hep : 0 < ep) :
    tt ^ 2 * deriv (fun tt ↦ log (√tt * exp ((-ep) / tt))) tt = ep + tt / 2 := by
  have hder : HasDerivAt (fun tt ↦ log (√tt * exp ((-ep) / tt))) _ tt :=
    (((hasDerivAt_id' _).sqrt (by positivity)).fun_mul ((hasDerivAt_const _ (-ep)).fun_div (hasDerivAt_id' _) (by positivity)).exp).log (by positivity)
  rw [hder.deriv]
  field_simp
  rw [Real.sq_sqrt (by positivity)]
  ring

/-- For two oscillators, the activation energy of the second-order rate constant k₀ is ep − tt/2 + tt²/(ep + tt), with ep the bond energy and tt the thermal energy. -/
theorem activation_energy_two_oscillators (tt ep : ℝ) (htt : 0 < tt) (hep : 0 < ep) :
    tt ^ 2 * deriv (fun tt ↦ log (√tt * (1 + ep / tt) * exp ((-ep) / tt))) tt = ep - tt / 2 + tt ^ 2 / (ep + tt) := by
  have hder : HasDerivAt (fun tt ↦ log (√tt * (1 + ep / tt) * exp ((-ep) / tt))) _ tt :=
    ((((hasDerivAt_id' _).sqrt (by positivity)).fun_mul (((hasDerivAt_const _ ep).fun_div (hasDerivAt_id' _) (by positivity)).const_add 1)).fun_mul ((hasDerivAt_const _ (-ep)).fun_div (hasDerivAt_id' _) (by positivity)).exp).log (by positivity)
  rw [hder.deriv]
  field_simp
  rw [Real.sq_sqrt (by positivity)]
  ring

/-- For two oscillators and a concentration [M] proportional to 1/T, as in an ideal gas of fixed composition at fixed pressure, the activation energy of the first-order coefficient k₀[M] is ep − 3·tt/2 + tt²/(ep + tt). -/
theorem activation_energy_two_oscillators_fixed_pressure (tt ep : ℝ) (htt : 0 < tt) (hep : 0 < ep) :
    tt ^ 2 * deriv (fun tt ↦ log (√tt * (1 + ep / tt) * exp ((-ep) / tt) / tt)) tt = ep - 3 * tt / 2 + tt ^ 2 / (ep + tt) := by
  have hder : HasDerivAt (fun tt ↦ log (√tt * (1 + ep / tt) * exp ((-ep) / tt) / tt)) _ tt :=
    (((((hasDerivAt_id' _).sqrt (by positivity)).fun_mul (((hasDerivAt_const _ ep).fun_div (hasDerivAt_id' _) (by positivity)).const_add 1)).fun_mul ((hasDerivAt_const _ (-ep)).fun_div (hasDerivAt_id' _) (by positivity)).exp).fun_div (hasDerivAt_id' _) (by positivity)).log (by positivity)
  rw [hder.deriv]
  field_simp
  rw [Real.sq_sqrt (by positivity)]
  ring

end ActivationEnergyOfLowPressureDissociation
